import Mathlib

/-!
# Absorption coefficient and absorbed photon density at the bottom of a resist film

Light falls uniformly and at normal incidence on a homogeneous resist film of thickness L. Nothing is reflected, photons travel straight until absorbed, and the absorption does not change during exposure. Here a is the absorption coefficient, z the depth below the illuminated top, and P the incident photon fluence (photons per unit area).

By the Beer–Lambert law, the fluence at depth z is P·exp(−az). The absorbed photon density (photons absorbed per unit volume) is minus its derivative with respect to z; at the bottom it is a·P·exp(−aL). The dose needed to reach a target density at the bottom is the photon energy times that density times exp(aL)/a. With x = aL, the bottom density divided by its value P/(eL) at a = 1/L is x·exp(1 − x), where e = exp(1). All variables are positive reals.
-/

open Real

namespace AbsorptionCoefficientAndAbsorbedPhotonDensity

/-- Minus the derivative of the fluence P·exp(−az) with respect to the depth z, which is the absorbed photon density, equals a·P·exp(−az). -/
theorem absorbed_density_at_depth (a z P : ℝ) (ha : 0 < a) (hz : 0 < z) (hP : 0 < P) :
    -deriv (fun z ↦ P * exp ((-a) * z)) z = a * P * exp ((-a) * z) := by
  have hder : HasDerivAt (fun z ↦ P * exp ((-a) * z)) _ z :=
    ((hasDerivAt_id' _).const_mul (-a)).exp.const_mul P
  rw [hder.deriv]
  ring

/-- At fixed thickness and incident fluence, the derivative of the bottom density with respect to the absorption coefficient a is P·(1 − aL)·exp(−aL). -/
theorem bottom_density_deriv_absorption_coefficient (a L P : ℝ) (ha : 0 < a) (hL : 0 < L) (hP : 0 < P) :
    deriv (fun a ↦ a * P * exp ((-a) * L)) a = P * (1 - a * L) * exp ((-a) * L) := by
  have hder : HasDerivAt (fun a ↦ a * P * exp ((-a) * L)) _ a :=
    ((hasDerivAt_id' _).mul_const P).fun_mul ((hasDerivAt_id' _).fun_neg.mul_const L).exp
  rw [hder.deriv]
  ring

/-- At fixed thickness and incident fluence, the derivative of the logarithm of the bottom density with respect to the absorption coefficient a is 1/a − L. -/
theorem log_bottom_density_deriv_absorption_coefficient (a L P : ℝ) (ha : 0 < a) (hL : 0 < L) (hP : 0 < P) :
    deriv (fun a ↦ log (a * P * exp ((-a) * L))) a = 1 / a - L := by
  have hder : HasDerivAt (fun a ↦ log (a * P * exp ((-a) * L))) _ a :=
    (((hasDerivAt_id' _).mul_const P).fun_mul ((hasDerivAt_id' _).fun_neg.mul_const L).exp).log (by positivity)
  rw [hder.deriv]
  field_simp
  ring

/-- At a = 1/L, the factor exp(aL)/a in the dose needed for a target bottom density equals e·L. -/
theorem dose_factor_at_inverse_thickness (L : ℝ) (hL : 0 < L) :
    exp (1 / L * L) / (1 / L) = exp 1 * L := by
  field_simp

/-- At fixed absorption coefficient and incident fluence, the derivative of the bottom density with respect to the thickness L is −a times the bottom density. -/
theorem bottom_density_deriv_thickness (a L P : ℝ) (ha : 0 < a) (hL : 0 < L) (hP : 0 < P) :
    deriv (fun L ↦ a * P * exp ((-a) * L)) L = (-a) * (a * P * exp ((-a) * L)) := by
  have hder : HasDerivAt (fun L ↦ a * P * exp ((-a) * L)) _ L :=
    ((hasDerivAt_id' _).const_mul (-a)).exp.const_mul (a * P)
  rw [hder.deriv]
  ring

/-- The derivative of the normalised bottom density x·exp(1 − x) with respect to x = aL is (1 − x)·exp(1 − x). -/
theorem normalised_bottom_density_deriv (x : ℝ) (hx : 0 < x) :
    deriv (fun x ↦ x * exp (1 - x)) x = (1 - x) * exp (1 - x) := by
  have hder : HasDerivAt (fun x ↦ x * exp (1 - x)) _ x :=
    (hasDerivAt_id' _).fun_mul ((hasDerivAt_id' _).const_sub 1).exp
  rw [hder.deriv]
  ring

end AbsorptionCoefficientAndAbsorbedPhotonDensity
